import Mathlib

/-!
# Bending energy of a wafer over a trapped gas void

Gas trapped between two bonded wafers holds open a circular void of radius a. The lower wafer is rigid and flat. The upper wafer is an isotropic thin plate with flexural rigidity D, flat when unloaded, and it bulges over the gas with small slopes. Its deflection and slope vanish at the edge of the void, and only the energy of bending is counted. The overpressure p is the gas pressure minus the constant ambient pressure above the upper wafer, and z is the deflection at the centre of the void. For a void of volume V, the bending energy is 96DV²/(πa⁶). The volume is πpa⁶/(192D) in terms of the overpressure and πa²z/3 in terms of the central deflection.
-/

open Real

namespace BendingEnergyOfAWaferOver

/-- Inserting the void volume πpa⁶/(192D) into the bending energy 96DV²/(πa⁶) gives πp²a⁶/(384D). -/
theorem bending_energy_in_terms_of_overpressure (a D p : ℝ) (ha : 0 < a) (hD : 0 < D) (hp : 0 < p) :
    96 * D * (π * p * a ^ 6 / (192 * D)) ^ 2 / (π * a ^ 6) = π * p ^ 2 * a ^ 6 / (384 * D) := by
  field_simp
  ring

/-- Inserting the void volume πa²z/3 into the bending energy 96DV²/(πa⁶) gives 32πDz²/(3a²). -/
theorem bending_energy_in_terms_of_central_deflection (a D z : ℝ) (ha : 0 < a) (hD : 0 < D) (hz : 0 < z) :
    96 * D * (π * a ^ 2 * z / 3) ^ 2 / (π * a ^ 6) = 32 * π * D * z ^ 2 / (3 * a ^ 2) := by
  field_simp
  ring

end BendingEnergyOfAWaferOver
